import Mathlib

/-!
# Wafers needed to relearn a thickness offset after a furnace tube exchange

After a furnace tube exchange, the offset b of a model predicting nitride thickness is relearned from qualification wafers. Each reading (measured minus predicted thickness) is the constant b plus a wafer error. The offset and the errors are independent and normal with mean zero. T is the known standard deviation of b before measuring, and s is that of each wafer error.

The number of wafers n is treated as a real number. Bayes' theorem gives the offset variance after n readings as Vₙ = T²s²/(s² + nT²). For a target variance v < T², the condition Vₙ ≤ v requires n ≥ n* = s²(1/v − 1/T²). The theorems take these expressions as given. The symbol d is the fraction by which the target lies below T², so v = T²(1 − d). The comments abbreviate s²/T² as κ.
-/

open Real

namespace WafersNeededToRelearnAThickness

/-- When the average reading is multiplied by the weight w = nT²/(s² + nT²), the mean square error (1 − w)²T² + w²s²/n of this offset estimate equals Vₙ. -/
theorem weighted_average_error_eq_offset_variance (T s n : ℝ) (hT : 0 < T) (hs : 0 < s) (hn : 0 < n) :
    (1 - n * T ^ 2 / (s ^ 2 + n * T ^ 2)) ^ 2 * T ^ 2 + (n * T ^ 2 / (s ^ 2 + n * T ^ 2)) ^ 2 * s ^ 2 / n = T ^ 2 * s ^ 2 / (s ^ 2 + n * T ^ 2) := by
  field_simp
  ring

/-- One more wafer lowers the offset variance by Vₙ − Vₙ₊₁ = s²/[(n + κ)(n + 1 + κ)]. -/
theorem variance_reduction_from_one_more_wafer (T s n : ℝ) (hT : 0 < T) (hs : 0 < s) (hn : 0 < n) :
    T ^ 2 * s ^ 2 / (s ^ 2 + n * T ^ 2) - T ^ 2 * s ^ 2 / (s ^ 2 + (n + 1) * T ^ 2) = s ^ 2 / ((n + s ^ 2 / T ^ 2) * (n + 1 + s ^ 2 / T ^ 2)) := by
  field_simp
  ring

/-- Halving the target standard deviation, which replaces v by v/4, changes the wafer requirement from n* to 4n* + 3κ. -/
theorem wafer_requirement_for_halved_target_deviation (T s v : ℝ) (hT : 0 < T) (hs : 0 < s) (hv : 0 < v) :
    s ^ 2 * (4 / v - 1 / T ^ 2) = 4 * s ^ 2 * (1 / v - 1 / T ^ 2) + 3 * s ^ 2 / T ^ 2 := by
  ring

/-- For the target variance v = T²(1 − d), with d > 0 and d ≠ 1, the expression n* equals κd/(1 − d). -/
theorem wafer_requirement_for_fractional_variance_reduction (T s d : ℝ) (hT : 0 < T) (hs : 0 < s) (hd : 0 < d) (hne : T ^ 2 * (1 - d) ≠ 0)
    (hne1 : 1 - d ≠ 0) :
    s ^ 2 * (1 / (T ^ 2 * (1 - d)) - 1 / T ^ 2) = s ^ 2 / T ^ 2 * d / (1 - d) := by
  field_simp
  ring

/-- At fixed s and v, with v ≠ T², the relative change of n* per relative change of the offset spread T is (T/n*)·∂n*/∂T = 2v/(T² − v). -/
theorem wafer_requirement_sensitivity_to_offset_spread (T s v : ℝ) (hT : 0 < T) (hs : 0 < s) (hv : 0 < v)
    (hne : s ^ 2 * (1 / v - 1 / T ^ 2) ≠ 0) (hne1 : T ^ 2 - v ≠ 0) :
    T * deriv (fun T ↦ s ^ 2 * (1 / v - 1 / T ^ 2)) T / (s ^ 2 * (1 / v - 1 / T ^ 2)) = 2 * v / (T ^ 2 - v) := by
  have hder : HasDerivAt (fun T ↦ s ^ 2 * (1 / v - 1 / T ^ 2)) _ T :=
    (((hasDerivAt_const _ 1).fun_div ((hasDerivAt_id' _).fun_pow 2) (by positivity)).const_sub (1 / v)).const_mul (s ^ 2)
  rw [hder.deriv]
  field_simp
  ring

end WafersNeededToRelearnAThickness
